import Mathlib

/-!
# Derivative of the staircase factor x/sin x of a taper in eigenmode expansion

Eigenmode expansion replaces a smooth waveguide taper by a staircase of uniform sections of length s, here with a half section at each end. The field is a scalar carried by two forward modes, without reflections, and light enters in mode 1. The propagation constants β₁ and β₂ and the coupling rate are constant along the taper, and the mismatch D = β₁ − β₂ is positive. The variable of the theorems is x = Ds/2, half the phase difference that the two modes accumulate over one full section. In weak coupling, and for sin x ≠ 0, the amplitude that the staircase converts into mode 2 equals that of the smooth taper multiplied by the staircase factor F(x) = x/sin x. Both derivatives below are taken with respect to x.
-/

open Real

namespace DerivativeOfTheStaircaseFactorX

/-- For x > 0 with sin x ≠ 0, the staircase factor F(x) = x/sin x has the derivative (sin x − x cos x)/sin²x. -/
theorem deriv_staircase_factor (x : ℝ) (hx : 0 < x) (hne : sin x ≠ 0) (hne1 : (sin x) ^ 2 ≠ 0) :
    deriv (fun x ↦ x / sin x) x = (sin x - x * cos x) / (sin x) ^ 2 := by
  have hder : HasDerivAt (fun x ↦ x / sin x) _ x :=
    (hasDerivAt_id' _).fun_div (hasDerivAt_id' _).sin hne
  rw [hder.deriv]
  ring

/-- For x > 0, the function sin x − x cos x, which is the numerator of dF/dx, has the derivative x sin x. -/
theorem deriv_numerator_of_staircase_factor_slope (x : ℝ) (hx : 0 < x) :
    deriv (fun x ↦ sin x - x * cos x) x = x * sin x := by
  have hder : HasDerivAt (fun x ↦ sin x - x * cos x) _ x :=
    (hasDerivAt_id' _).sin.fun_sub ((hasDerivAt_id' _).fun_mul (hasDerivAt_id' _).cos)
  rw [hder.deriv]
  ring

end DerivativeOfTheStaircaseFactorX
